import Mathlib

/-!
# Area lost at a square corner with interpolated edge crossings

A convex right-angled corner of a resist cross-section lies in a cell of a square grid aligned with its faces. Lengths are in units of the grid spacing, areas in units of its square. With the origin at the cell's inside node, the resist fills x ≤ u, y ≤ v, where 0 < v < u < 1. The outline is drawn with straight segments between crossings on the grid edges, found by linear interpolation of the exact signed distances at the nodes (negative in the resist). On the horizontal edge from the inside node these distances are −v and 1 − u, so the interpolated crossing lies at x = xi = v/(1 − u + v), while the exact one lies at x = u. The crossings on the other edges used here are exact.
-/

open Real

namespace AreaLostAtASquareCorner

/-- The interpolated crossing on the horizontal edge is displaced from the exact position u by u − xi = (1 − u)(u − v)/(1 − u + v). -/
theorem crossing_displacement_eq (u v xi : ℝ) (hu : 0 < u) (hv : 0 < v) (hne : 1 - u + v ≠ 0) (exi : xi = v / (1 - u + v)) :
    u - xi = (1 - u) * (u - v) / (1 - u + v) := by
  subst exi
  field_simp
  ring

/-- In the four grid cells around the inside node, the resist area (1 + u)(1 + v) minus the area of the polygon through the interpolated crossings is the loss for exact crossings, uv/2, plus an extra loss (u − xi)(1 + v)/2. -/
theorem corner_area_loss_eq_exact_loss_add_extra_loss (u v xi : ℝ) (hu : 0 < u) (hv : 0 < v) (hne : 1 - u + v ≠ 0) (exi : xi = v / (1 - u + v)) :
    (1 + u) * (1 + v) - (2 + u + xi + xi * v + 2 * v) / 2 = u * v / 2 + (u - xi) * (1 + v) / 2 := by
  subst exi
  ring

end AreaLostAtASquareCorner
